import Mathlib

/-!
# Solute trapping and the excess dose ahead of a solidification front

A flat solid–liquid interface moves at constant speed v into a melt with a dilute solute, such as Bi in Si. The liquid does not flow, diffusion in the solid is neglected, and the concentration profile in the liquid is steady. The partition coefficient is the solute concentration in the solid divided by that in the liquid, both at the interface. Its value is kv at speed v and q at equilibrium. The diffusive speed vd is the interface diffusivity divided by the interface width. D is the diffusivity of the solute in the liquid, and cz is the solute concentration in the liquid far from the interface. Qs is the excess dose: the liquid concentration minus cz, integrated over the distance from the interface, written as an explicit function of v.
-/

open Real

namespace SoluteTrappingAndTheExcessDose

/-- The partition coefficient kv = (q + v/vd)/(1 + v/vd) satisfies the solute balance at the interface, written per unit of liquid concentration there: the solute built into the solid equals the solute swept up less the net escape to the liquid. -/
theorem partition_coefficient_satisfies_interface_balance (v vd q kv : ℝ) (hv : 0 < v) (hvd : 0 < vd) (hq : 0 < q)
    (ekv : kv = (q + v / vd) / (1 + v / vd)) :
    v * kv = v - vd * (kv - q) := by
  subst ekv
  field_simp
  ring

/-- With the speed-dependent partition coefficient kv inserted, the excess dose cz · (1 − kv)/kv · D/v equals cz · D · vd · (1 − q)/(v · (v + q · vd)). -/
theorem excess_dose_with_speed_dependent_partition (v D vd q cz Qs kv : ℝ) (hv : 0 < v) (hD : 0 < D) (hvd : 0 < vd) (hq : 0 < q)
    (hcz : 0 < cz) (eQs : Qs = cz * D * vd * (1 - q) / (v * (v + q * vd)))
    (ekv : kv = (q + v / vd) / (1 + v / vd)) :
    cz * (1 - kv) / kv * D / v = Qs := by
  subst ekv eQs
  field_simp
  ring

/-- The excess dose calculated with the equilibrium partition coefficient q in place of kv is 1 + v/(q · vd) times the dose Qs, provided Qs is not zero. -/
theorem fixed_partition_dose_ratio (v D vd q cz Qs : ℝ) (hv : 0 < v) (hD : 0 < D) (hvd : 0 < vd) (hq : 0 < q) (hcz : 0 < cz)
    (hne : Qs ≠ 0) (eQs : Qs = cz * D * vd * (1 - q) / (v * (v + q * vd))) :
    cz * (1 - q) / q * D / v / Qs = 1 + v / (q * vd) := by
  subst eQs
  grind

end SoluteTrappingAndTheExcessDose
